import Mathlib

/-!
# Thermal bistability of a laser-heated ring resonator: scaled heat balance and folds

A laser of bus power Pw heats a ring resonator whose mode has energy loss rate k, including bus coupling kx and linear absorption kb. The ring has one temperature and thermal resistance Rr to a fixed bath; its angular resonance frequency falls by gg per kelvin. The field settles much faster than the temperature. In half linewidths k/2, x is the laser's red detuning from the unheated resonance, y the thermal shift, and v = x − y the detuning from the heated resonance. With scaled power q = 8·gg·Rr·kb·kx·Pw/k³ and thermal time τ, the heat balance reads τ dy/dt = −y + q/(1 + v²), so steady states satisfy x = v + q/(1 + v²). At a fold, where a stable branch ends, v takes a value u > 0 with q = (1 + u²)²/(2u).
-/

open Real

namespace ThermalBistabilityOfALaserHeated

/-- For positive detuning x and shift y, the absorbed Lorentzian power minus the heat flow to the bath, multiplied by 2·gg·Rr/k, equals −y + q/(1 + (x − y)²) with q = 8·gg·Rr·kb·kx·Pw/k³. -/
theorem scaled_net_heating_power (x y k kx kb Pw gg Rr : ℝ) (hx : 0 < x) (hy : 0 < y) (hk : 0 < k) (hkx : 0 < kx)
    (hkb : 0 < kb) (hPw : 0 < Pw) (hgg : 0 < gg) (hRr : 0 < Rr)
    (hne : (k / 2) ^ 2 + (k * (x - y) / 2) ^ 2 ≠ 0) (hne1 : 1 + (x - y) ^ 2 ≠ 0) :
    2 * gg * Rr / k * (kb * kx * Pw / ((k / 2) ^ 2 + (k * (x - y) / 2) ^ 2) - y * k / (2 * gg) / Rr) = (-y) + 8 * gg * Rr * kb * kx * Pw / k ^ 3 / (1 + (x - y) ^ 2) := by
  field_simp
  ring

/-- At a fold, where q = (1 + u²)²/(2u), the steady thermal shift q/(1 + u²) equals (1 + u²)/(2u). -/
theorem thermal_shift_at_fold (u : ℝ) (hu : 0 < u) :
    (1 + u ^ 2) ^ 2 / (2 * u) / (1 + u ^ 2) = (1 + u ^ 2) / (2 * u) := by
  field_simp

/-- At a fold, where q = (1 + u²)²/(2u), the laser detuning u + q/(1 + u²) from the unheated resonance equals 3u/2 + 1/(2u). -/
theorem laser_detuning_at_fold (u : ℝ) (hu : 0 < u) :
    u + (1 + u ^ 2) ^ 2 / (2 * u) / (1 + u ^ 2) = 3 * u / 2 + 1 / (2 * u) := by
  field_simp
  ring

/-- For q > 0, the near-peak approximation v + q − qv² to the steady-state laser detuning takes the value q + 1/(4q) at v = 1/(2q). -/
theorem near_peak_detuning_at_half_inverse_power (q : ℝ) (hq : 0 < q) :
    1 / (2 * q) + q - q * (1 / (2 * q)) ^ 2 = q + 1 / (4 * q) := by
  field_simp
  ring

/-- For positive q and x, the expression v + q/(1 + v²) − x, which vanishes in a steady state, multiplied by 1 + v² equals the cubic v³ − xv² + v + q − x. -/
theorem steady_state_condition_as_cubic (q x v : ℝ) (hq : 0 < q) (hx : 0 < x) (hne : 1 + v ^ 2 ≠ 0) :
    (v + q / (1 + v ^ 2) - x) * (1 + v ^ 2) = v ^ 3 - x * v ^ 2 + v + q - x := by
  field_simp
  ring

/-- With the fold values q = (1 + u²)²/(2u) and x = 3u/2 + 1/(2u), the steady-state cubic in v factors as (v − u)²·(v − (x − 2u)). Its roots are u, counted twice, and x − 2u. -/
theorem steady_state_cubic_factors_at_fold (u v : ℝ) (hu : 0 < u) :
    v ^ 3 - (3 * u / 2 + 1 / (2 * u)) * v ^ 2 + v + (1 + u ^ 2) ^ 2 / (2 * u) - (3 * u / 2 + 1 / (2 * u)) = (v - u) ^ 2 * (v - (3 * u / 2 + 1 / (2 * u) - 2 * u)) := by
  field_simp
  ring

end ThermalBistabilityOfALaserHeated
